import Mathlib

/-!
# The meniscus between a growing wire and a nozzle: two identities for the gap

A wire grows beneath an axisymmetric meniscus pinned to its top edge and to a coaxial nozzle rim, a gap H above. The meniscus obeys the Young–Laplace law without gravity and leaves the wire vertically.

In the first theorem, liquid and gas pressures are equal, u = H/r is the gap over the wire radius r, and k = coth u − u equals −∂H/∂r at fixed nozzle radius.

In the second, p is the liquid's overpressure divided by its surface tension, a is the wire radius, and z is the radial distance beyond the wire's edge, so the meniscus radius is ρ = a+z. With θ the tilt from vertical, ρ cos θ = c, where c = a + p(ρ²−a²)/2. For a meniscus widening throughout, H = ∫ c dρ/√(ρ²−c²) from wire to rim.
-/

open Real

namespace TheMeniscusBetweenAGrowingWire

/-- For u > 0, the coefficient k = coth u − u has the derivative dk/du = −coth²u. -/
theorem deriv_gap_slope_coefficient_eq_neg_coth_sq (u : ℝ) (hu : 0 < u) :
    deriv (fun u ↦ cosh u / sinh u - u) u = -(cosh u / sinh u) ^ 2 := by
  have hder : HasDerivAt (fun u ↦ cosh u / sinh u - u) _ u :=
    ((hasDerivAt_id' _).cosh.fun_div (hasDerivAt_id' _).sinh (by positivity)).fun_sub (hasDerivAt_id' _)
  rw [hder.deriv]
  field_simp
  ring

/-- For positive a, z and p, the expression ρ² − c² under the square root in the gap integral factors as z(2a + z)(1 − p(2a + z)/2)(1 + pz/2). -/
theorem gap_integral_radicand_factorization (a z p : ℝ) (ha : 0 < a) (hz : 0 < z) (hp : 0 < p) :
    (a + z) ^ 2 - (a + p * ((a + z) ^ 2 - a ^ 2) / 2) ^ 2 = z * (2 * a + z) * (1 - p * (2 * a + z) / 2) * (1 + p * z / 2) := by
  ring

end TheMeniscusBetweenAGrowingWire
